import Mathlib

/-!
# Step bunching on a vicinal surface: two-step ring and feeding bias

Parallel monolayer steps on a vicinal surface advance towards their lower terraces. Adatoms arrive uniformly at a constant rate F, neither desorb nor nucleate islands, and immediately join a step bounding their terrace. Steps do not otherwise interact. A step receives the width-independent fraction p of the atoms landing on its lower terrace (ahead) and q = 1 − p of those on its upper terrace (behind). The bias is bs = p − q, and tau = Ft is the deposit in monolayers after time t.

In a ring of two steps, wm is the mean terrace width and amp the initial deviation from it. The terrace ahead of step 0 has width la, and that ahead of step 1 has width lb. Per monolayer deposited, step 0 advances at the rate p·la + q·lb and step 1 at p·lb + q·la.
-/

open Real

namespace StepBunchingOnAVicinalSurface

/-- For the widths la = wm + amp·exp(−2·bs·tau) and lb = wm − amp·exp(−2·bs·tau), the derivative of la with respect to the deposit tau equals the advance rate of step 1 minus that of step 0. -/
theorem exponential_width_satisfies_two_step_equation_of_motion (p tau wm amp q bs la lb : ℝ) (hp : 0 < p) (htau : 0 < tau) (hwm : 0 < wm)
    (hamp : 0 < amp) (eq : q = 1 - p) (ebs : bs = p - q)
    (ela : la = wm + amp * exp ((-2) * bs * tau))
    (elb : lb = wm - amp * exp ((-2) * bs * tau)) :
    deriv (fun tau ↦ wm + amp * exp ((-2) * (p - (1 - p)) * tau)) tau = p * lb + q * la - (p * la + q * lb) := by
  subst elb ela ebs eq
  have hder : HasDerivAt (fun tau ↦ wm + amp * exp ((-2) * (p - (1 - p)) * tau)) _ tau :=
    (((hasDerivAt_id' _).const_mul ((-2) * (p - (1 - p)))).exp.const_mul amp).const_add wm
  rw [hder.deriv]
  ring

/-- The product of the fractions p and q that a step receives from its lower and upper terraces equals (1 − bs²)/4, where bs is the bias. -/
theorem product_of_feeding_fractions_in_terms_of_bias (p q bs : ℝ) (hp : 0 < p) (eq : q = 1 - p) (ebs : bs = p - q) :
    p * q = (1 - bs ^ 2) / 4 := by
  subst ebs eq
  ring

end StepBunchingOnAVicinalSurface
